import Mathlib

/-!
# Fluorine adsorption and ion-driven removal at the floor of a silicon via

Fluorine atoms enter a cylindrical silicon via with flux Jn and collide only with surfaces. The sidewall consumes none and returns them diffusely. At the floor they stick only on bare sites, and ions arriving with flux Ji remove adsorbed fluorine.

xs is the bare fraction of the floor sites, and Ss is the sticking probability of an F atom on a bare site. gs = 1/K − 1 is the transport resistance, where K is the probability that an atom entering one end of the open cylinder leaves through the other. rs = b·Ji/Jn is the ion removal ratio, where b is the mean number of F atoms removed per ion at full coverage.

Divided by Jn, the adsorption rate is Ss·xs/(1 + Ss·gs·xs) and the removal rate is rs·(1 − xs). In the steady state they are equal.
-/

open Real

namespace FluorineAdsorptionAndIonDrivenRemoval

/-- The derivative of the normalized adsorption rate Ss·xs/(1 + Ss·gs·xs) with respect to the bare fraction xs is Ss/(1 + Ss·gs·xs)². -/
theorem deriv_adsorption_rate_wrt_bare_fraction (xs Ss gs : ℝ) (hxs : 0 < xs) (hSs : 0 < Ss) (hgs : 0 < gs) :
    deriv (fun xs ↦ Ss * xs / (1 + Ss * gs * xs)) xs = Ss / (1 + Ss * gs * xs) ^ 2 := by
  have hder : HasDerivAt (fun xs ↦ Ss * xs / (1 + Ss * gs * xs)) _ xs :=
    ((hasDerivAt_id' _).const_mul Ss).fun_div (((hasDerivAt_id' _).const_mul (Ss * gs)).const_add 1) (by positivity)
  rw [hder.deriv]
  ring

/-- The normalized removal rate minus the normalized adsorption rate, multiplied through by 1 + Ss·gs·xs, equals the negative of a quadratic polynomial in the bare fraction xs. -/
theorem removal_minus_adsorption_cleared_eq_neg_quadratic (xs rs Ss gs : ℝ) (hxs : 0 < xs) (hrs : 0 < rs) (hSs : 0 < Ss) (hgs : 0 < gs) :
    rs * (1 - xs) * (1 + Ss * gs * xs) - Ss * xs = -(rs * Ss * gs * xs ^ 2 + (Ss + rs - rs * Ss * gs) * xs - rs) := by
  ring

end FluorineAdsorptionAndIonDrivenRemoval
